import Mathlib

/-!
# Surface migration and desorption of WF₆ on a square net

A WF₆ molecule on fluorinated tungsten hops between neighbouring sites of a square net until it desorbs intact. Molecules move independently, all sites are equivalent, and both rates are memoryless and follow Arrhenius laws. For the stationary profile, molecules arrive steadily and uniformly along one column of an unbounded net. Here y is the desorption rate divided by the total hop rate to all four neighbours, and qs is the factor by which the mean site occupation changes from one column to the next away from the source.

The migration length is √(Dτ), with D the surface diffusion coefficient and τ the mean residence time. In its formula, b is the spacing of neighbouring sites, vm and vd are the prefactors of the total hop rate and the desorption rate, um and ud are the corresponding activation energies per molecule, kb is the Boltzmann constant and Ts the absolute temperature.
-/

open Real

namespace SurfaceMigrationAndDesorptionOfWf

/-- The occupation ratio qs = (√(1 + y) − √y)² satisfies qs + 1/qs − 2 = 4y, the condition for a stationary balance in the columns away from the source. -/
theorem occupation_ratio_satisfies_balance_condition (y qs : ℝ) (hy : 0 < y) (hne : qs ≠ 0) (eqs : qs = (√(1 + y) - √y) ^ 2) :
    qs + 1 / qs - 2 = 4 * y := by
  subst eqs
  grind

/-- For this occupation ratio, the expression for total desorption equals the expression for supply from the balance at the source column. Both are divided by the total hop rate and the occupation of a source site. -/
theorem total_desorption_eq_supply (y qs : ℝ) (hy : 0 < y) (hne : 1 - qs ≠ 0) (eqs : qs = (√(1 + y) - √y) ^ 2) :
    y * (1 + qs) / (1 - qs) = y + (1 - qs) / 2 := by
  subst eqs
  grind

/-- The expression 2qs/(1 − qs)², the mean square displacement perpendicular to the source column at desorption in units of the squared site spacing, equals 1/(2y). -/
theorem mean_square_displacement_at_desorption (y qs : ℝ) (hy : 0 < y) (hne : (1 - qs) ^ 2 ≠ 0) (eqs : qs = (√(1 + y) - √y) ^ 2) :
    2 * qs / (1 - qs) ^ 2 = 1 / (2 * y) := by
  subst eqs
  grind

/-- With the site spacing, prefactors and activation energies held fixed, the derivative of the logarithm of the migration length with respect to temperature is −(ud − um)/(2 kb Ts²). -/
theorem deriv_log_migration_length_temperature (b vm vd um ud kb Ts : ℝ) (hb : 0 < b) (hvm : 0 < vm) (hvd : 0 < vd) (hum : 0 < um)
    (hud : 0 < ud) (hkb : 0 < kb) (hTs : 0 < Ts) :
    deriv (fun Ts ↦ log (b / 2 * √(vm / vd) * exp ((ud - um) / (2 * kb * Ts)))) Ts = (-(ud - um)) / (2 * kb * Ts ^ 2) := by
  have hder : HasDerivAt (fun Ts ↦ log (b / 2 * √(vm / vd) * exp ((ud - um) / (2 * kb * Ts)))) _ Ts :=
    (((hasDerivAt_const _ (ud - um)).fun_div ((hasDerivAt_id' _).const_mul (2 * kb)) (by positivity)).exp.const_mul (b / 2 * √(vm / vd))).log (by positivity)
  rw [hder.deriv]
  field_simp
  ring

end SurfaceMigrationAndDesorptionOfWf
